import Mathlib

/-!
# Occupancy of an oxide trap during capture and emission

An electron trap in the gate oxide of an n-channel SiC MOSFET is either empty or filled, and its occupancy is the probability that it is filled. The gate switches between a high and a low phase. The model assumes that an empty trap captures an electron at the constant rate u in the high phase, that a filled trap emits its electron at the constant rate v in the low phase, and that no other transitions occur. In each theorem, t is the time since the start of the phase concerned, and g is the occupancy at that start.
-/

open Real

namespace OccupancyOfAnOxideTrapDuring

/-- In the high phase, the time derivative of the occupancy 1 − (1 − g)·exp(−u·t) equals the capture rate u times the probability that the trap is empty. -/
theorem high_phase_occupancy_satisfies_capture_equation (t u g : ℝ) (ht : 0 < t) (hu : 0 < u) (hg : 0 < g) :
    deriv (fun t ↦ 1 - (1 - g) * exp ((-u) * t)) t = u * (1 - (1 - (1 - g) * exp ((-u) * t))) := by
  have hder : HasDerivAt (fun t ↦ 1 - (1 - g) * exp ((-u) * t)) _ t :=
    (((hasDerivAt_id' _).const_mul (-u)).exp.const_mul (1 - g)).const_sub 1
  rw [hder.deriv]
  ring

/-- In the low phase, the time derivative of the occupancy g·exp(−v·t) equals −v times that occupancy. -/
theorem low_phase_occupancy_satisfies_emission_equation (t v g : ℝ) (ht : 0 < t) (hv : 0 < v) (hg : 0 < g) :
    deriv (fun t ↦ g * exp ((-v) * t)) t = (-v) * g * exp ((-v) * t) := by
  have hder : HasDerivAt (fun t ↦ g * exp ((-v) * t)) _ t :=
    ((hasDerivAt_id' _).const_mul (-v)).exp.const_mul g
  rw [hder.deriv]
  ring

end OccupancyOfAnOxideTrapDuring
